import Mathlib

/-!
# Dissociative Langmuir adsorption: pair probability, square-root law and pump-down

An ideal diatomic gas at pressure p adsorbs dissociatively on neighbouring empty sites and desorbs by recombination. Ns atoms randomly occupy Ms equivalent sites, at most one per site. The coverage th (atoms per site) changes at the rate ka·p·(1−th)² − kd·th², with adsorption and desorption coefficients ka and kd. With x = √(ka·p/kd), the equilibrium coverage is x/(1+x); the square-root law approximates it by x.

During pump-down, the surface is the only gas source in an isothermal chamber pumped at constant volume speed Ss. The layer is dilute, so (1−th)² is replaced by 1, and the pump instantly removes the net release. Bs is a full layer's gas content as pressure times volume: half the number of sites times k_B·T. Time is t, the initial coverage is ti, and ke = kd·Ss/(Ss+Bs·ka) is the effective desorption coefficient.
-/

open Real

namespace DissociativeLangmuirAdsorptionPairProbabilitySquare

/-- The probability Ns(Ns−1)/(Ms(Ms−1)) that two given sites are both occupied equals θ² − θ(1−θ)/(Ms−1), where θ = Ns/Ms is the coverage. -/
theorem occupied_pair_probability_eq_coverage_sq_sub_correction (Ms Ns : ℝ) (hMs : 0 < Ms) (hNs : 0 < Ns) (hne : Ms * (Ms - 1) ≠ 0) (hne1 : Ms - 1 ≠ 0) :
    Ns * (Ns - 1) / (Ms * (Ms - 1)) = (Ns / Ms) ^ 2 - Ns / Ms * (1 - Ns / Ms) / (Ms - 1) := by
  field_simp
  ring

/-- The square-root value x exceeds the equilibrium coverage x/(1+x) by the fraction x of that coverage. -/
theorem square_root_law_relative_error (x : ℝ) (hx : 0 < x) :
    (x - x / (1 + x)) / (x / (1 + x)) = x := by
  field_simp
  ring

/-- At the pressure p = Bs·kd·th²/(Ss + Bs·ka), the pump throughput Ss·p equals the net release Bs·(kd·th² − ka·p) from the dilute layer. -/
theorem pump_down_pressure_satisfies_throughput_balance (kd ka Bs Ss th : ℝ) (hkd : 0 < kd) (hka : 0 < ka) (hBs : 0 < Bs) (hSs : 0 < Ss)
    (hth : 0 < th) :
    Ss * Bs * kd * th ^ 2 / (Ss + Bs * ka) = Bs * (kd * th ^ 2 - ka * Bs * kd * th ^ 2 / (Ss + Bs * ka)) := by
  field_simp
  ring

/-- At the pressure p = Bs·kd·th²/(Ss + Bs·ka), the rate of change ka·p − kd·th² of the dilute coverage equals −th² times the effective desorption coefficient kd·Ss/(Ss + Bs·ka). -/
theorem pump_down_rate_is_second_order_in_coverage (kd ka Bs Ss th : ℝ) (hkd : 0 < kd) (hka : 0 < ka) (hBs : 0 < Bs) (hSs : 0 < Ss)
    (hth : 0 < th) :
    ka * Bs * kd * th ^ 2 / (Ss + Bs * ka) - kd * th ^ 2 = (-(kd * Ss / (Ss + Bs * ka))) * th ^ 2 := by
  field_simp
  ring

/-- The coverage θ(t) = ti/(1 + ke·ti·t) satisfies dθ/dt = −ke·θ² at every time t > 0. -/
theorem pump_down_coverage_solves_second_order_rate_law (t ke ti : ℝ) (ht : 0 < t) (hke : 0 < ke) (hti : 0 < ti) :
    deriv (fun t ↦ ti / (1 + ke * ti * t)) t = (-ke) * (ti / (1 + ke * ti * t)) ^ 2 := by
  have hder : HasDerivAt (fun t ↦ ti / (1 + ke * ti * t)) _ t :=
    (hasDerivAt_const _ ti).fun_div (((hasDerivAt_id' _).const_mul (ke * ti)).const_add 1) (by positivity)
  rw [hder.deriv]
  field_simp
  ring

end DissociativeLangmuirAdsorptionPairProbabilitySquare
